import Mathlib

/-!
# Strain relaxation and tuning field of a paraelectric film

A uniform paraelectric film has polarisation P and field Ef along its normal. Its in-plane strains are held at zero, and its top surface is stress-free. The energy density is P²/(2k) + bP⁴/4 − q·eta·P² + st·eta²/2 − Ef·P, where eta is the out-of-plane strain, k is the vacuum permittivity times the zero-field susceptibility χ₀, b/4 is the coefficient of P⁴ at zero strain, q is the strain coupling and st is the elastic stiffness.

With relaxed strain and β = b − 2q²/st > 0, the equation of state is x = u + u³, where u is the polarisation in units of 1/√(βk) and x is the field in units of 1/√(βk³). The differential susceptibility χ under bias obeys χ₀/χ = 1 + 3u². The symbol w stands for χ₀/χ − 1, so u = √(w/3) for a positive field.
-/

open Real

namespace StrainRelaxationAndTuningFieldOf

/-- At fixed polarisation and field, the derivative of the energy density with respect to the out-of-plane strain is zero at the strain qP²/st. -/
theorem energy_stationary_at_relaxed_strain (P Ef k b q st : ℝ) (hP : 0 < P) (hEf : 0 < Ef) (hk : 0 < k) (hb : 0 < b) (hq : 0 < q)
    (hst : 0 < st) :
    deriv (fun eta ↦ P ^ 2 / (2 * k) + b * P ^ 4 / 4 - q * eta * P ^ 2 + st * eta ^ 2 / 2 - Ef * P) (q * P ^ 2 / st) = 0 := by
  have hder : HasDerivAt (fun eta ↦ P ^ 2 / (2 * k) + b * P ^ 4 / 4 - q * eta * P ^ 2 + st * eta ^ 2 / 2 - Ef * P) _ (q * P ^ 2 / st) :=
    (((((hasDerivAt_id' _).const_mul q).mul_const (P ^ 2)).const_sub (P ^ 2 / (2 * k) + b * P ^ 4 / 4)).fun_add ((((hasDerivAt_id' _).fun_pow 2).const_mul st).div_const 2)).sub_const (Ef * P)
  rw [hder.deriv]
  grind

/-- At the scaled polarisation u = √(w/3), the scaled field u + u³ equals (w + 3)/3 · √(w/3). -/
theorem scaled_field_for_tuning_ratio (w : ℝ) (hw : 0 < w) :
    √(w / 3) + (√(w / 3)) ^ 3 = (w + 3) / 3 * √(w / 3) := by
  field_simp
  rw [Real.sq_sqrt (by positivity)]
  ring

end StrainRelaxationAndTuningFieldOf
